# Root-sum-square spin–orbit coupling does not depend on the bases chosen in degenerate multiplets, but its components can

## Two programs print different singlet–triplet couplings

Let $V_j=\langle\Phi|\hat H_{\mathrm{SO}}|T_j\rangle$ be the spin–orbit matrix elements between a singlet $\Phi$ and the three degenerate sublevels $T_j$ of a triplet. For the same molecule, one program gives me the moduli 6, 0, 0 cm⁻¹ and another gives 4.24, 0, 4.24 cm⁻¹. The squares add up to 36 cm⁻² in both, apart from rounding. Are these the same coupling? If so, does any single component mean something, and does one number also suffice when both levels are degenerate?

## One number characterises a row, but not a general block

Let $V$ be the complex $m\times n$ block $V_{ij}=\langle i|\hat H_{\mathrm{SO}}|j\rangle$ between two multiplets, each with an orthonormal basis. Define the coupling strength $S(V)$ and the root-sum-square coupling $r(V)$ by

$$S(V)=\sum_{i,j}|V_{ij}|^2,\qquad r(V)=\sqrt{S(V)} .$$

New basis states $|i'\rangle=\sum_k|k\rangle A_{ki}$ and $|j'\rangle=\sum_l|l\rangle B_{lj}$, with $A$ and $B$ unitary, turn the block into $A^\dagger VB$. Degeneracy makes this choice free: the energies do not single out a basis.

Your two rows do describe the same coupling up to a change of triplet basis. For one state coupled to a multiplet, $r$ decides this completely. A single component of a nonzero row has no basis-independent modulus once the multiplet has at least two states. For two degenerate multiplets $r$ is still invariant, but in general it no longer determines the block up to changes of basis.

### The derivation by hand

**Invariance.** Since $(VV^\dagger)_{ii}=\sum_j V_{ij}V_{ij}^*$, we have $S(V)=\operatorname{tr}(VV^\dagger)$. Then

$$S(A^\dagger VB)=\operatorname{tr}(A^\dagger VBB^\dagger V^\dagger A)
=\operatorname{tr}(A^\dagger VV^\dagger A)=\operatorname{tr}(VV^\dagger AA^\dagger)=S(V).$$

**One component carries everything.** Let $m=1$, write the row as $V_k$, and choose a position $j_0$. Put $x_k=V_k^*$, so that $\|x\|=r$ and $\langle x,y\rangle=\sum_k V_ky_k$. If $r>0$, take $u=x/r$; if $r=0$, take any unit vector. In both cases $x=ru$. Extend $u$ to an orthonormal basis $b_j$ with $b_{j_0}=u$, and use these vectors as columns, $B_{kj}=(b_j)_k$. Then $B$ is unitary and

$$(VB)_j=\sum_k V_k(b_j)_k=\langle x,b_j\rangle=r\langle u,b_j\rangle=r\,\delta_{jj_0}.$$

**Equal $r$ means equivalent rows.** If $VB=W$, invariance gives $r(V)=r(W)$. Conversely, if the two values agree, the previous step gives unitaries with $VB_1=WB_2$, and therefore $VB_1B_2^\dagger=W$. It follows that any quantity computed from the row alone and unchanged by every unitary $B$ is a function of $r$.

**What one component can be.** If $(VB)_{j_0}=c$, then $|c|^2\le S(VB)=r^2$. Conversely, let $|c|\le r$ and let $j_1\ne j_0$ be a second position. Build a row $W$ with $c$ at $j_0$, $t=\sqrt{r^2-|c|^2}$ at $j_1$ and zeros elsewhere. Its strength is $|c|^2+t^2=r^2$, so some unitary $B$ turns $V$ into $W$.

**Two twofold levels.** The blocks $\operatorname{diag}(3,4)$ and $\operatorname{diag}(5,0)$ both have strength 25. But $\det(A^\dagger VB)=\det(A^\dagger)\cdot12\cdot\det B\neq0$ for the first, while the second has determinant zero. No unitary $A$ and $B$ can connect them.

```lean
import Mathlib

open scoped Matrix

namespace SpinOrbitCouplingStrength

noncomputable section

variable {m n : Type*} [Fintype m] [Fintype n]

/-- The sum of the squared moduli of all coupling matrix elements between two multiplets. -/
def couplingStrength (V : Matrix m n ℂ) : ℝ := ∑ i, ∑ j, ‖V i j‖ ^ 2

/-- The root-sum-square coupling between two multiplets. -/
def rssCoupling (V : Matrix m n ℂ) : ℝ := √(couplingStrength V)

/-- The coupling block after the states of the two multiplets are recombined
by the matrices `A` and `B`. -/
def changeBasis (A : Matrix m m ℂ) (B : Matrix n n ℂ) (V : Matrix m n ℂ) : Matrix m n ℂ :=
  Aᴴ * V * B

/-- The coupling strength is the trace of `V Vᴴ`. -/
theorem couplingStrength_eq_trace (V : Matrix m n ℂ) :
    (couplingStrength V : ℂ) = (V * Vᴴ).trace := by
  simp only [couplingStrength, Matrix.trace, Matrix.diag_apply, Matrix.mul_apply,
    Matrix.conjTranspose_apply, Complex.ofReal_sum]
  refine Finset.sum_congr rfl fun i _ => Finset.sum_congr rfl fun j _ => ?_
  rw [Complex.star_def, Complex.mul_conj, Complex.normSq_eq_norm_sq]

variable [DecidableEq m] [DecidableEq n]

/-- The coupling strength is unchanged by unitary changes of basis within the two multiplets. -/
theorem couplingStrength_changeBasis (V : Matrix m n ℂ) {A : Matrix m m ℂ} {B : Matrix n n ℂ}
    (hA : A ∈ Matrix.unitaryGroup m ℂ) (hB : B ∈ Matrix.unitaryGroup n ℂ) :
    couplingStrength (changeBasis A B V) = couplingStrength V := by
  have hA' : A * Aᴴ = 1 := Matrix.mem_unitaryGroup_iff.mp hA
  have hB' : B * Bᴴ = 1 := Matrix.mem_unitaryGroup_iff.mp hB
  apply Complex.ofReal_injective
  rw [couplingStrength_eq_trace, couplingStrength_eq_trace]
  calc (changeBasis A B V * (changeBasis A B V)ᴴ).trace
      = (Aᴴ * (V * (B * Bᴴ) * Vᴴ * A)).trace := by
        simp only [changeBasis, Matrix.conjTranspose_mul, Matrix.conjTranspose_conjTranspose,
          Matrix.mul_assoc]
    _ = (V * Vᴴ * (A * Aᴴ)).trace := by
        -- B drops out by unitarity, Aᴴ is moved round the trace
        rw [hB', Matrix.mul_one, Matrix.trace_mul_comm Aᴴ, Matrix.mul_assoc (V * Vᴴ)]
    _ = (V * Vᴴ).trace := by rw [hA', Matrix.mul_one]

/-- For a single state coupled to a multiplet, some unitary change of basis of the multiplet
puts the root-sum-square coupling into one chosen component and makes all others vanish. -/
theorem exists_single_component (V : Matrix (Fin 1) n ℂ) (j₀ : n) :
    ∃ B ∈ Matrix.unitaryGroup n ℂ,
      ∀ j, (V * B) 0 j = if j = j₀ then (rssCoupling V : ℂ) else 0 := by
  obtain ⟨x, hxdef⟩ : ∃ x : EuclideanSpace ℂ n, x = WithLp.toLp 2 (fun k => star (V 0 k)) :=
    ⟨_, rfl⟩
  have hx : ‖x‖ = rssCoupling V := by
    simp [hxdef, EuclideanSpace.norm_eq, rssCoupling, couplingStrength]
  have hinner : ∀ y z : EuclideanSpace ℂ n,
      inner ℂ y z = ∑ k, star (y.ofLp k) * z.ofLp k := by
    intro y z
    simp [PiLp.inner_apply, mul_comm]
  -- a unit vector along the conjugated coupling row
  obtain ⟨u, hu, hxu⟩ : ∃ u : EuclideanSpace ℂ n, ‖u‖ = 1 ∧ x = (‖x‖ : ℂ) • u := by
    by_cases h : x = 0
    · exact ⟨EuclideanSpace.single j₀ 1, by simp, by simp [h]⟩
    · have h' : ‖x‖ ≠ 0 := norm_ne_zero_iff.mpr h
      have hc : (‖x‖ : ℂ) ≠ 0 := by exact_mod_cast h'
      refine ⟨(‖x‖ : ℂ)⁻¹ • x, ?_, ?_⟩
      · rw [norm_smul, norm_inv, Complex.norm_real, norm_norm, inv_mul_cancel₀ h']
      · rw [smul_smul, mul_inv_cancel₀ hc, one_smul]
  -- extend it to an orthonormal basis, whose vectors are the columns of B
  have ho : Orthonormal ℂ (({j₀} : Set n).domRestrict (fun _ => u)) :=
    ⟨fun _ => hu, fun i j hij => (hij (Subsingleton.elim i j)).elim⟩
  obtain ⟨b, hb⟩ := ho.exists_orthonormalBasis_extension_of_card_eq (by simp)
  have hbj : b j₀ = u := hb j₀ (Set.mem_singleton j₀)
  refine ⟨Matrix.of fun k j => (b j).ofLp k, ?_, fun j => ?_⟩
  · rw [Matrix.mem_unitaryGroup_iff']
    ext i j
    rw [Matrix.mul_apply, Matrix.one_apply, ← orthonormal_iff_ite.mp b.orthonormal i j, hinner]
    rfl
  · have hentry : (V * Matrix.of fun k j => (b j).ofLp k) 0 j = inner ℂ x (b j) := by
      rw [hinner, Matrix.mul_apply]
      simp [hxdef]
    rw [hentry, hxu, inner_smul_left, Complex.conj_ofReal, hx, ← hbj,
      orthonormal_iff_ite.mp b.orthonormal j₀ j]
    by_cases h : j = j₀
    · simp [h]
    · simp [h, Ne.symm h]

/-- Two coupling rows between a single state and a multiplet are related by a unitary change of
basis of the multiplet exactly when their root-sum-square couplings agree. -/
theorem exists_changeBasis_iff (V W : Matrix (Fin 1) n ℂ) :
    (∃ B ∈ Matrix.unitaryGroup n ℂ, V * B = W) ↔ rssCoupling V = rssCoupling W := by
  constructor
  · rintro ⟨B, hB, rfl⟩
    have h := couplingStrength_changeBasis V (one_mem (Matrix.unitaryGroup (Fin 1) ℂ)) hB
    simp only [changeBasis, Matrix.conjTranspose_one, Matrix.one_mul] at h
    simp only [rssCoupling, h]
  · intro h
    rcases isEmpty_or_nonempty n with hn | ⟨⟨j₀⟩⟩
    · exact ⟨1, one_mem _, by ext i j; exact isEmptyElim j⟩
    · -- both rows have the same one-component form
      obtain ⟨B₁, h₁, e₁⟩ := exists_single_component V j₀
      obtain ⟨B₂, h₂, e₂⟩ := exists_single_component W j₀
      have heq : V * B₁ = W * B₂ := by
        ext i j
        rw [Subsingleton.elim i 0, e₁, e₂, h]
      have h₂' : star B₂ ∈ Matrix.unitaryGroup n ℂ :=
        Matrix.mem_unitaryGroup_iff.mpr
          (by rw [star_star]; exact Matrix.mem_unitaryGroup_iff'.mp h₂)
      refine ⟨B₁ * star B₂, mul_mem h₁ h₂', ?_⟩
      rw [← Matrix.mul_assoc, heq, Matrix.mul_assoc, Matrix.mem_unitaryGroup_iff.mp h₂,
        Matrix.mul_one]

/-- For a single state coupled to a multiplet of at least two states, a chosen component can be
given the value `c` by a unitary change of basis of the multiplet exactly when the modulus of `c`
is at most the root-sum-square coupling. -/
theorem component_eq_iff (V : Matrix (Fin 1) n ℂ) {j₀ j₁ : n} (hj : j₀ ≠ j₁) (c : ℂ) :
    (∃ B ∈ Matrix.unitaryGroup n ℂ, (V * B) 0 j₀ = c) ↔ ‖c‖ ≤ rssCoupling V := by
  constructor
  · rintro ⟨B, hB, rfl⟩
    rw [(exists_changeBasis_iff V (V * B)).mp ⟨B, hB, rfl⟩]
    refine (le_abs_self _).trans (Real.abs_le_sqrt ?_)
    have hsum : couplingStrength (V * B) = ∑ j, ‖(V * B) 0 j‖ ^ 2 := by
      simp [couplingStrength]
    rw [hsum]
    exact Finset.single_le_sum (f := fun j => ‖(V * B) 0 j‖ ^ 2)
      (fun j _ => sq_nonneg _) (Finset.mem_univ j₀)
  · intro hc
    have hr : 0 ≤ rssCoupling V := Real.sqrt_nonneg _
    -- the strength left over is put into the component j₁
    obtain ⟨t, ht⟩ : ∃ t : ℝ, t ^ 2 = rssCoupling V ^ 2 - ‖c‖ ^ 2 :=
      ⟨_, Real.sq_sqrt (sub_nonneg.mpr (pow_le_pow_left₀ (norm_nonneg c) hc 2))⟩
    let W : Matrix (Fin 1) n ℂ :=
      Matrix.of fun _ j => if j = j₀ then c else if j = j₁ then (t : ℂ) else 0
    have hterm : ∀ j, ‖W 0 j‖ ^ 2 =
        (if j = j₀ then ‖c‖ ^ 2 else 0) + (if j = j₁ then t ^ 2 else 0) := by
      intro j
      by_cases h0 : j = j₀
      · simp [W, h0, hj]
      · by_cases h1 : j = j₁
        · simp [W, h1, hj.symm]
        · simp [W, h0, h1]
    have hW : couplingStrength W = rssCoupling V ^ 2 := by
      have hsum : couplingStrength W = ∑ j, ‖W 0 j‖ ^ 2 := by
        simp only [couplingStrength, Fin.sum_univ_one]
      rw [hsum, Finset.sum_congr rfl fun j _ => hterm j, Finset.sum_add_distrib,
        Finset.sum_ite_eq', Finset.sum_ite_eq', if_pos (Finset.mem_univ _),
        if_pos (Finset.mem_univ _), ht]
      ring
    have hVW : rssCoupling V = rssCoupling W := by
      rw [show rssCoupling W = √(couplingStrength W) from rfl, hW, Real.sqrt_sq hr]
    obtain ⟨B, hB, hBW⟩ := (exists_changeBasis_iff V W).mpr hVW
    exact ⟨B, hB, by rw [hBW]; simp [W]⟩

/-- The 2 × 2 coupling blocks diag(3, 4) and diag(5, 0) have equal strength, yet no unitary changes
of basis on the two sides turn the first into the second. -/
theorem doublets_equal_strength_not_equivalent :
    couplingStrength (!![3, 0; 0, 4] : Matrix (Fin 2) (Fin 2) ℂ) =
      couplingStrength (!![5, 0; 0, 0] : Matrix (Fin 2) (Fin 2) ℂ) ∧
    ¬ ∃ A ∈ Matrix.unitaryGroup (Fin 2) ℂ, ∃ B ∈ Matrix.unitaryGroup (Fin 2) ℂ,
      changeBasis A B !![3, 0; 0, 4] = !![5, 0; 0, 0] := by
  constructor
  · norm_num [couplingStrength, Fin.sum_univ_two]
  · rintro ⟨A, hA, B, hB, h⟩
    -- the determinant of the first block is nonzero and stays so
    have hd := congrArg Matrix.det h
    rw [changeBasis, Matrix.det_mul, Matrix.det_mul] at hd
    have dA : Aᴴ.det ≠ 0 := by
      intro h0
      have h1 := congrArg Matrix.det (Matrix.mem_unitaryGroup_iff'.mp hA)
      rw [Matrix.det_mul, Matrix.det_one, Matrix.star_eq_conjTranspose, h0, zero_mul] at h1
      exact zero_ne_one h1
    have dB : B.det ≠ 0 := by
      intro h0
      have h1 := congrArg Matrix.det (Matrix.mem_unitaryGroup_iff.mp hB)
      rw [Matrix.det_mul, Matrix.det_one, h0, zero_mul] at h1
      exact zero_ne_one h1
    have hV : (!![3, 0; 0, 4] : Matrix (Fin 2) (Fin 2) ℂ).det ≠ 0 := by
      norm_num [Matrix.det_fin_two_of]
    have hW : (!![5, 0; 0, 0] : Matrix (Fin 2) (Fin 2) ℂ).det = 0 := by
      norm_num [Matrix.det_fin_two_of]
    exact mul_ne_zero (mul_ne_zero dA hV) dB (hd.trans hW)

end

end SpinOrbitCouplingStrength
```

```lean
#print axioms SpinOrbitCouplingStrength.component_eq_iff
-- 'SpinOrbitCouplingStrength.component_eq_iff' depends on axioms: [propext, Classical.choice, Quot.sound]
#print axioms SpinOrbitCouplingStrength.doublets_equal_strength_not_equivalent
-- 'SpinOrbitCouplingStrength.doublets_equal_strength_not_equivalent' depends on axioms: [propext, Classical.choice, Quot.sound]
```

### What the theorems say about the couplings

The finite index types `m` and `n` label the states of the two multiplets, and `V : Matrix m n ℂ` is the coupling block in whatever energy unit is used. `couplingStrength V` is $S(V)$, `rssCoupling V` is $r(V)$, and `changeBasis A B V` is $A^\dagger VB$. Membership in `Matrix.unitaryGroup` says that the new states are again orthonormal.

`couplingStrength_changeBasis` states the invariance for multiplets of any finite sizes. The next three theorems concern `Matrix (Fin 1) n ℂ`, a row whose only row index is `0`:

- `exists_single_component`: for each chosen `j₀`, some unitary `B` makes the entry there equal to $r$ and all others zero.
- `exists_changeBasis_iff`: a unitary `B` with `V * B = W` exists exactly when the two rows have the same `rssCoupling`.
- `component_eq_iff`: given two different positions `j₀` and `j₁`, the entry at `j₀` can be made equal to the complex number `c` exactly when `‖c‖ ≤ rssCoupling V`.

No matrix $A$ appears in these three, because for a single state it is only a phase, which `B` can absorb. `doublets_equal_strength_not_equivalent` states both halves of the $2\times2$ example.

The matrices are arbitrary complex ones. Neither the Hamiltonian nor the degeneracy enters the theorems; degeneracy is the physical reason for allowing every unitary. If a zero-field splitting is resolved, the energies restrict the choice of basis. A program that always uses $M_S$ states along a stated axis likewise employs only some of the allowed bases. Time-reversal symmetry is not imposed either. Between two Kramers doublets, a time-reversal-even coupling has two equal singular values, which excludes both blocks of the $2\times2$ example; the word `doublets` in the theorem's name refers only to the size of the blocks. Such blocks are possible between two accidentally degenerate singlets and the sublevels $T_x,T_y$ of a triplet with unresolved zero-field splitting, if $T_z$ couples to neither singlet. The full block then has a third column of zeros, and its rank, 2 or 1, still tells the two cases apart.

### How the Lean proofs carry out these steps

`couplingStrength_eq_trace` expands the trace and identifies each term $zz^*$ with $|z|^2$. In the invariance proof, `Complex.ofReal_injective` moves the real equality to the complex numbers, where the trace formula applies. The `calc` block then removes $BB^\dagger$, moves $A^\dagger$ round the trace with `Matrix.trace_mul_comm`, and removes $AA^\dagger$.

In `exists_single_component`, `hx` identifies $\|x\|$ with $r$, and `hinner` writes out the inner product, which is conjugate-linear in its first argument. The first `by_cases` separates the zero row from the row that can be normalised. `exists_orthonormalBasis_extension_of_card_eq` supplies the basis with $u$ at position `j₀`. Its orthonormality is used twice: once for $B^\dagger B=1$, and once to evaluate the entries, which `hentry` has turned into inner products $\langle x,b_j\rangle$.

The forward half of `exists_changeBasis_iff` is the invariance theorem with $A=1$. The reverse half obtains `B₁` and `B₂` from the one-component form and returns `B₁ * star B₂`. An empty multiplet is treated separately, since it has no position `j₀` to choose.

For `component_eq_iff`, `Finset.single_le_sum` gives the upper bound: one squared modulus is at most the sum of all of them. In the other direction, `ht` supplies the leftover amplitude $t$, `hterm` and `hW` compute the strength of the constructed row, and `exists_changeBasis_iff` provides the unitary.

The last theorem evaluates the two strengths numerically. It then takes determinants of the supposed equality: `dA`, `dB` and `hV` show that the left side is nonzero, and `hW` shows that the right side is zero.

### Your triplet, and a multiplet with one state

Suppose the first program uses Cartesian triplet states and prints the row $(6,0,0)$ cm⁻¹ for $T_x,T_y,T_z$. With $T_{\pm1}=\mp(T_x\pm iT_y)/\sqrt2$ and $T_0=T_z$, the couplings to $T_{+1},T_0,T_{-1}$ are

$$\left(-\tfrac{6}{\sqrt2},\,0,\,\tfrac{6}{\sqrt2}\right)\ \text{cm}^{-1}.$$

Their moduli are the 4.24, 0, 4.24 cm⁻¹ of the second program, and $r=6$ cm⁻¹ in both bases.

The sum of squares also enters a golden-rule rate for intersystem crossing from the singlet to the triplet. If the couplings are taken as independent of the nuclear positions (the Condon approximation) and all three sublevels have the same Franck–Condon-weighted density of states, the total rate is proportional to $\sum_j|V_j|^2=r^2$. For the reverse process from equally populated sublevels, the average over initial states gives $r^2/3$. When comparing outputs, one therefore has to know whether a printed "effective" coupling is the root of the sum or the root of the mean.

The smallest case with any states to couple is $m=n=1$. Then $B$ is a phase factor, and the modulus of the only component is $r$ itself, so it is invariant. This is why `component_eq_iff` asks for two different positions: with only one, values with $|c|<r$ cannot be reached.
